import Mathlib

/-!
# Drift bias of an ABBA comparison with one pause

Two silicon linewidth standards A and B are read on a drifting scanning electron microscope in the order A, B, B, A. Their width difference is estimated as the mean A reading minus the mean B reading. Each reading is the true width plus zero-mean noise plus the drift k0 + b·t + cq·t² at its time t, so the bias is the mean drift at the A times minus that at the B times.

The planned times are −3·ts/2, −ts/2, ts/2 and 3·ts/2, with spacing ts. At t = 0, the planned midpoint, k0 is the drift offset and b the drift rate; cq is the coefficient of t². All four parameters are assumed positive. A pause of length ds in one gap delays every later reading by ds. late3 is the bias with the pause in the last gap.
-/

open Real

namespace DriftBiasOfAnAbbaComparison

/-- For four equally spaced readings the bias is 2·cq·ts², independent of the drift offset k0 and the drift rate b. -/
theorem bias_at_equal_spacing (k0 b cq ts : ℝ) (hk0 : 0 < k0) (hb : 0 < b) (hcq : 0 < cq) (hts : 0 < ts) :
    (k0 + b * ((-3) * ts / 2) + cq * ((-3) * ts / 2) ^ 2 + (k0 + b * (3 * ts / 2 + 0) + cq * (3 * ts / 2 + 0) ^ 2)) / 2 - (k0 + b * ((-ts) / 2) + cq * ((-ts) / 2) ^ 2 + (k0 + b * (ts / 2) + cq * (ts / 2) ^ 2)) / 2 = 2 * cq * ts ^ 2 := by
  ring

/-- For a pause between the two B readings, the derivative of the bias with respect to the pause length ds, at ds = 0, is cq·ts. -/
theorem bias_derivative_for_pause_in_middle_gap (k0 b cq ts : ℝ) (hk0 : 0 < k0) (hb : 0 < b) (hcq : 0 < cq) (hts : 0 < ts) :
    deriv (fun ds ↦ (k0 + b * ((-3) * ts / 2) + cq * ((-3) * ts / 2) ^ 2 + (k0 + b * (3 * ts / 2 + ds) + cq * (3 * ts / 2 + ds) ^ 2)) / 2 - (k0 + b * ((-ts) / 2) + cq * ((-ts) / 2) ^ 2 + (k0 + b * (ts / 2 + ds) + cq * (ts / 2 + ds) ^ 2)) / 2) 0 = cq * ts := by
  have hder : HasDerivAt (fun ds ↦ (k0 + b * ((-3) * ts / 2) + cq * ((-3) * ts / 2) ^ 2 + (k0 + b * (3 * ts / 2 + ds) + cq * (3 * ts / 2 + ds) ^ 2)) / 2 - (k0 + b * ((-ts) / 2) + cq * ((-ts) / 2) ^ 2 + (k0 + b * (ts / 2 + ds) + cq * (ts / 2 + ds) ^ 2)) / 2) _ 0 :=
    (((((((hasDerivAt_id' _).const_add (3 * ts / 2)).const_mul b).const_add k0).fun_add ((((hasDerivAt_id' _).const_add (3 * ts / 2)).fun_pow 2).const_mul cq)).const_add (k0 + b * ((-3) * ts / 2) + cq * ((-3) * ts / 2) ^ 2)).div_const 2).fun_sub (((((((hasDerivAt_id' _).const_add (ts / 2)).const_mul b).const_add k0).fun_add ((((hasDerivAt_id' _).const_add (ts / 2)).fun_pow 2).const_mul cq)).const_add (k0 + b * ((-ts) / 2) + cq * ((-ts) / 2) ^ 2)).div_const 2)
  rw [hder.deriv]
  ring

/-- For a pause between the second B reading and the final A reading, the derivative of the bias with respect to the pause length ds, at ds = 0, is (b + 3·cq·ts)/2. -/
theorem bias_derivative_for_pause_in_last_gap (k0 b cq ts : ℝ) (hk0 : 0 < k0) (hb : 0 < b) (hcq : 0 < cq) (hts : 0 < ts) :
    deriv (fun ds ↦ (k0 + b * ((-3) * ts / 2) + cq * ((-3) * ts / 2) ^ 2 + (k0 + b * (3 * ts / 2 + ds) + cq * (3 * ts / 2 + ds) ^ 2)) / 2 - (k0 + b * ((-ts) / 2) + cq * ((-ts) / 2) ^ 2 + (k0 + b * (ts / 2) + cq * (ts / 2) ^ 2)) / 2) 0 = (b + 3 * cq * ts) / 2 := by
  have hder : HasDerivAt (fun ds ↦ (k0 + b * ((-3) * ts / 2) + cq * ((-3) * ts / 2) ^ 2 + (k0 + b * (3 * ts / 2 + ds) + cq * (3 * ts / 2 + ds) ^ 2)) / 2 - (k0 + b * ((-ts) / 2) + cq * ((-ts) / 2) ^ 2 + (k0 + b * (ts / 2) + cq * (ts / 2) ^ 2)) / 2) _ 0 :=
    (((((((hasDerivAt_id' _).const_add (3 * ts / 2)).const_mul b).const_add k0).fun_add ((((hasDerivAt_id' _).const_add (3 * ts / 2)).fun_pow 2).const_mul cq)).const_add (k0 + b * ((-3) * ts / 2) + cq * ((-3) * ts / 2) ^ 2)).div_const 2).sub_const ((k0 + b * ((-ts) / 2) + cq * ((-ts) / 2) ^ 2 + (k0 + b * (ts / 2) + cq * (ts / 2) ^ 2)) / 2)
  rw [hder.deriv]
  ring

/-- With a pause of length ds > 0 in the last gap, the bias is exactly the equal-spacing bias 2·cq·ts² plus the first-order term ds·(b + 3·cq·ts)/2 plus the second-order term cq·ds²/2. -/
theorem full_bias_for_pause_in_last_gap (k0 b cq ts ds late3 : ℝ) (hk0 : 0 < k0) (hb : 0 < b) (hcq : 0 < cq) (hts : 0 < ts)
    (hds : 0 < ds)
    (elate3 : late3 = (k0 + b * ((-3) * ts / 2) + cq * ((-3) * ts / 2) ^ 2 + (k0 + b * (3 * ts / 2 + ds) + cq * (3 * ts / 2 + ds) ^ 2)) / 2 - (k0 + b * ((-ts) / 2) + cq * ((-ts) / 2) ^ 2 + (k0 + b * (ts / 2) + cq * (ts / 2) ^ 2)) / 2) :
    late3 = 2 * cq * ts ^ 2 + ds * (b + 3 * cq * ts) / 2 + cq * ds ^ 2 / 2 := by
  subst elate3
  ring

end DriftBiasOfAnAbbaComparison
